import Mathlib

/-!
# Cyclotron mass and spin shift of the electron orbit in Bernal graphite

Bernal graphite is modelled with in-plane hopping, interlayer hopping t₁ and site energies ±Δ, in a magnetic field B along the c axis, with g = 2 and no spin–orbit coupling. Near the KH edge, at fixed k_z, the interlayer coupling is t = 2t₁cos(k_z c/2), where c is the lattice constant along that axis. Let p = ħvk, with k the in-plane wave number measured from the edge and v the band velocity of a single layer. The outer electron orbit at energy E is taken to obey p² = (E + Δ)(E − Δ + t). Its area is A = πk², so the cyclotron mass m_c = (ħ²/2π) dA/dE satisfies m_c v² = ½ d(p²)/dE.

In the theorems, Dl is Δ, tt is t, En is E, and z is an energy shift, such as the spin shift μ_B B; all four are positive. Psq is p² at energy E.
-/

open Real

namespace CyclotronMassAndSpinShiftOf

/-- On the electron orbit, half the derivative of p² = (E + Δ)(E − Δ + t) with respect to E, which is m_c v², equals E + t/2. -/
theorem half_deriv_p_sq_eq_energy_add_half_coupling (Dl tt En : ℝ) (hDl : 0 < Dl) (htt : 0 < tt) (hEn : 0 < En) :
    deriv (fun En ↦ (En + Dl) * (En - Dl + tt)) En / 2 = En + tt / 2 := by
  have hder : HasDerivAt (fun En ↦ (En + Dl) * (En - Dl + tt)) _ En :=
    ((hasDerivAt_id' _).add_const Dl).fun_mul (((hasDerivAt_id' _).sub_const Dl).add_const tt)
  rw [hder.deriv]
  ring

/-- Raising the energy from E to E + z changes p² of the electron orbit by exactly z(2E + t) + z². -/
theorem p_sq_change_under_energy_shift (Dl tt En z Psq : ℝ) (hDl : 0 < Dl) (htt : 0 < tt) (hEn : 0 < En) (hz : 0 < z)
    (ePsq : Psq = (En + Dl) * (En - Dl + tt)) :
    (En + z + Dl) * (En + z - Dl + tt) - Psq = z * (2 * En + tt) + z ^ 2 := by
  subst ePsq
  ring

end CyclotronMassAndSpinShiftOf
